import Mathlib

/-!
# Diffraction profile of a random two-level surface

A surface consists of alternating upper and lower terraces with independent, exponentially distributed lengths of mean la (upper) and lb (lower). Scattering is kinematic, with equal strength per length on both levels. The upper level carries the phase factor exp(−i·phi) relative to the lower one, where phi = q_z·d, d is the step height and q_z is the momentum transfer along the surface normal, held fixed.

For a long surface, the profile in the momentum transfer q along the surface is S(q) = 2π·G·δ(q) + (1 − G)·2·kap/(q² + kap²). Here G is the weight of the central spike, kap is the half-width at half-maximum of the diffuse Lorentzian in q, and th is the fraction of the surface length on the upper level.
-/

open Real

namespace DiffractionProfileOfARandomTwo

/-- The numerator 2·kap·(1 − G) of the diffuse Lorentzian equals 4·(1 − cos phi) divided by the mean length la + lb of a terrace pair. -/
theorem lorentzian_numerator_eq_mean_length_form (la lb phi th G kap : ℝ) (hla : 0 < la) (hlb : 0 < lb) (hphi : 0 < phi)
    (eth : th = la / (la + lb)) (eG : G = 1 - 2 * th * (1 - th) * (1 - cos phi))
    (ekap : kap = 1 / la + 1 / lb) :
    2 * kap * (1 - G) = 4 * (1 - cos phi) / (la + lb) := by
  subst ekap eG eth
  field_simp
  ring

/-- The mean length of the upper terraces is the reciprocal of the Lorentzian half-width times the lower-level fraction 1 − th. -/
theorem upper_mean_length_from_half_width_and_coverage (la lb kap th : ℝ) (hla : 0 < la) (hlb : 0 < lb) (hne : kap * (1 - th) ≠ 0)
    (ekap : kap = 1 / la + 1 / lb) (eth : th = la / (la + lb)) :
    1 / (kap * (1 - th)) = la := by
  subst eth ekap
  grind

/-- The mean length of the lower terraces is the reciprocal of the Lorentzian half-width times the upper-level fraction th. -/
theorem lower_mean_length_from_half_width_and_coverage (la lb kap th : ℝ) (hla : 0 < la) (hlb : 0 < lb) (ekap : kap = 1 / la + 1 / lb)
    (eth : th = la / (la + lb)) :
    1 / (kap * th) = lb := by
  subst eth ekap
  field_simp
  ring

end DiffractionProfileOfARandomTwo
